import Mathlib

/-!
# Two Identities for a Die Bonded to a Substrate

A die is bonded to a substrate. Both are uniform, linearly elastic layers, each with the same properties in all in-plane directions under equal biaxial strain. The biaxial modulus M is the ratio of stress to elastic strain when both are equal in the two in-plane directions and the normal stress is zero.

m is the substrate thickness divided by the die thickness, and n is the biaxial modulus of the substrate divided by that of the die. Depth t is measured from the outer face of the die, in units of the die thickness. With M in units of the die's biaxial modulus and integrals over both layers, B = 2∫M t dt, C = 3∫M t² dt and q = ∫M t² dt / ∫M t dt.

Ks and Gs are the bulk and shear moduli of an isotropic substrate.
-/

open Real

namespace TwoIdentitiesForADieBonded

/-- The depth of the substrate's mid-plane minus the depth q, in units of the die thickness, equals (2 + 3m − nm³)/(6B). -/
theorem substrate_midplane_depth_minus_q (m n B C q : ℝ) (hm : 0 < m) (hn : 0 < n) (eB : B = 1 + n * m * (2 + m))
    (eC : C = 1 + n * m * (3 + 3 * m + m ^ 2)) (eq : q = 2 * C / (3 * B)) :
    1 + m / 2 - q = (2 + 3 * m - n * m ^ 3) / (6 * B) := by
  subst eq eC eB
  field_simp
  ring

/-- For an isotropic substrate with elastic constants C₁₁ = Ks + 4Gs/3 and C₁₂ = Ks − 2Gs/3, the biaxial modulus C₁₁ + C₁₂ − 2C₁₂²/C₁₁ equals 18KsGs/(3Ks + 4Gs). -/
theorem isotropic_biaxial_modulus_from_bulk_and_shear (Ks Gs : ℝ) (hKs : 0 < Ks) (hGs : 0 < Gs) :
    Ks + 4 * Gs / 3 + (Ks - 2 * Gs / 3) - 2 * (Ks - 2 * Gs / 3) ^ 2 / (Ks + 4 * Gs / 3) = 18 * Ks * Gs / (3 * Ks + 4 * Gs) := by
  field_simp
  ring

end TwoIdentitiesForADieBonded
